import Mathlib

/-!
# Intraclass correlation and variance ratio in repeated film thickness measurements

A gauge measures the film thickness of several oxidised wafers, n times each. A reading is the sum of a constant mean, a wafer effect of variance σ_A² and a repeat error of variance σ_E² > 0, with all effects and errors independent and normally distributed. The intraclass correlation r = σ_A²/(σ_A² + σ_E²) is the share of the variance of a single reading that comes from differences between wafers. The variance ratio gr = 1 + n·σ_A²/σ_E² is the expected between-wafer mean square divided by the expected within-wafer mean square; expressed through r, it is 1 + n·r/(1 − r). The symbol g stands for the same ratio, taken as a free variable.
-/

open Real

namespace IntraclassCorrelationAndVarianceRatioIn

/-- The variance ratio 1 + n·r/(1 − r) equals (1 + (n − 1)·r)/(1 − r), where r is the intraclass correlation. -/
theorem variance_ratio_as_single_fraction (n r gr : ℝ) (hn : 0 < n) (hr : 0 < r) (hne : 1 - r ≠ 0) (egr : gr = 1 + n * r / (1 - r)) :
    gr = (1 + (n - 1) * r) / (1 - r) := by
  subst egr
  field_simp
  ring

/-- The intraclass correlation is recovered from the variance ratio gr and the number of repeats n as (gr − 1)/(gr + n − 1). -/
theorem intraclass_correlation_from_variance_ratio (n r gr : ℝ) (hn : 0 < n) (hr : 0 < r) (hne : 1 - r ≠ 0) (hne1 : gr + n - 1 ≠ 0)
    (egr : gr = 1 + n * r / (1 - r)) :
    (gr - 1) / (gr + n - 1) = r := by
  subst egr
  grind

/-- The derivative of the intraclass correlation (g − 1)/(g + n − 1) with respect to the variance ratio g, at a fixed number of repeats n, is n/(g + n − 1)². -/
theorem deriv_intraclass_correlation_wrt_variance_ratio (g n : ℝ) (hg : 0 < g) (hn : 0 < n) (hne : g + n - 1 ≠ 0) (hne1 : (g + n - 1) ^ 2 ≠ 0) :
    deriv (fun g ↦ (g - 1) / (g + n - 1)) g = n / (g + n - 1) ^ 2 := by
  have hder : HasDerivAt (fun g ↦ (g - 1) / (g + n - 1)) _ g :=
    ((hasDerivAt_id' _).sub_const 1).fun_div (((hasDerivAt_id' _).add_const n).sub_const 1) hne
  rw [hder.deriv]
  ring

end IntraclassCorrelationAndVarianceRatioIn
